import Mathlib

/-!
# Varshni formula: linear part and slope of the gap reduction

The Varshni formula describes how the band gap of a semiconductor depends on temperature: E_g(T) = E_g(0) − A·T²/(T + b). Here T is the absolute temperature, E_g(T) is the gap at T, and E_g(0) is the gap at zero temperature. The term A·T²/(T + b) is the gap reduction E_g(0) − E_g(T). The coefficient A, usually written α, is an energy per temperature, and b, usually written β, is a temperature. Both are positive and independent of T, and T is positive.
-/

open Real

namespace VarshniFormulaLinearPartAndSlope

/-- The Varshni fraction T²/(T + b) equals the linear expression T − b plus the remainder b²/(T + b). -/
theorem varshni_fraction_eq_linear_add_remainder (T b : ℝ) (hT : 0 < T) (hb : 0 < b) :
    T ^ 2 / (T + b) = T - b + b ^ 2 / (T + b) := by
  field_simp
  ring

/-- The derivative of the Varshni gap reduction A·T²/(T + b) with respect to temperature is A·(1 − b²/(T + b)²). -/
theorem deriv_varshni_gap_reduction (T b A : ℝ) (hT : 0 < T) (hb : 0 < b) (hA : 0 < A) :
    deriv (fun T ↦ A * T ^ 2 / (T + b)) T = A * (1 - b ^ 2 / (T + b) ^ 2) := by
  have hder : HasDerivAt (fun T ↦ A * T ^ 2 / (T + b)) _ T :=
    (((hasDerivAt_id' _).fun_pow 2).const_mul A).fun_div ((hasDerivAt_id' _).add_const b) (by positivity)
  rw [hder.deriv]
  field_simp
  ring

end VarshniFormulaLinearPartAndSlope
